import Mathlib

/-!
# Two identities behind the lower bound on radial Dirac levels

An electron obeys the radial Dirac equations in the potential V = −ζ/r + U, with U ≥ 0 bounded and V < 0. Lengths are in units of ħ/mc and energies in units of mc². The upper and lower radial functions are P/r and iQ/r. A lower bound on the total energy E of a bound state comes from integrating (E − V + 1)(Q − uP)² ≥ 0 with a suitable constant u. The theorems are two algebraic steps of this argument, for κ > 0.

Here kk is the Dirac quantum number κ, gg is the exponent γ > 0 of the regular solution r^γ at the origin, and tt is the difference κ − γ, assumed positive. The Coulomb strength ζ = √(κ² − γ²) is zz, and the constant u = (κ − γ)/ζ is ur.
-/

open Real

namespace TwoIdentitiesBehindTheLowerBound

/-- For κ > γ > 0 and Coulomb strength ζ = √(κ² − γ²), the constant u = (κ − γ)/ζ satisfies 2κu = ζ(1 + u²). -/
theorem two_kappa_u_eq_zeta_mul_one_add_u_sq (gg tt kk zz ur : ℝ) (hgg : 0 < gg) (htt : 0 < tt) (hne : zz ≠ 0) (ekk : kk = gg + tt)
    (ezz : zz = √(kk ^ 2 - gg ^ 2)) (eur : ur = (kk - gg) / zz) :
    2 * kk * ur = zz * (1 + ur ^ 2) := by
  subst eur ezz ekk
  grind

/-- For κ > γ > 0, ζ = √(κ² − γ²) and u = (κ − γ)/ζ, the expression (1 − u²)/(1 + u²) for the lower bound on the energy equals γ/κ. -/
theorem one_sub_u_sq_div_one_add_u_sq_eq_gamma_div_kappa (gg tt kk zz ur : ℝ) (hgg : 0 < gg) (htt : 0 < tt) (hne : zz ≠ 0) (hne1 : 1 + ur ^ 2 ≠ 0)
    (ekk : kk = gg + tt) (ezz : zz = √(kk ^ 2 - gg ^ 2)) (eur : ur = (kk - gg) / zz) :
    (1 - ur ^ 2) / (1 + ur ^ 2) = gg / kk := by
  subst eur ezz ekk
  grind

end TwoIdentitiesBehindTheLowerBound
